import Mathlib

/-!
# Damped quantum oscillator: completing the square in a bath mode and the Drude cubic

An oscillator of frequency w0 is coupled linearly to a bath of harmonic oscillators in thermal equilibrium at inverse temperature β. One bath oscillator has mass m, frequency wj and coupling constant cj. At Matsubara frequency nu, let x and q be the Fourier amplitudes of this bath oscillator and of the central oscillator, here taken real and positive. The bath oscillator contributes β/2 times m·nu²·x² + m·wj²·(x − cj·q/(m·wj²))² to the imaginary-time action divided by ħ.

Integrating out the bath gives the central oscillator's amplitudes a Gaussian weight governed by D(z) = z² + z·γ̂(z) + w0², where γ̂ is the Laplace transform of the friction kernel and the Laplace variable z is set to the magnitude of a Matsubara frequency. For Drude damping, γ̂(z) = gs·ds/(z + ds), with gs the zero-frequency friction coefficient and ds the cutoff frequency. All variables are positive reals.
-/

open Real

namespace DampedQuantumOscillatorCompletingTheSquare

/-- For real positive amplitudes, the kinetic plus potential term of one bath oscillator at Matsubara frequency nu equals m·(nu² + wj²) times the square of the shifted amplitude x − cj·q/(m·(nu² + wj²)), plus the x-independent term cj²·nu²·q²/(m·wj²·(nu² + wj²)). -/
theorem bath_mode_action_complete_square (x q m wj cj nu : ℝ) (hx : 0 < x) (hq : 0 < q) (hm : 0 < m) (hwj : 0 < wj) (hcj : 0 < cj)
    (hnu : 0 < nu) :
    m * nu ^ 2 * x ^ 2 + m * wj ^ 2 * (x - cj * q / (m * wj ^ 2)) ^ 2 = m * (nu ^ 2 + wj ^ 2) * (x - cj * q / (m * (nu ^ 2 + wj ^ 2))) ^ 2 + cj ^ 2 * nu ^ 2 * q ^ 2 / (m * wj ^ 2 * (nu ^ 2 + wj ^ 2)) := by
  field_simp
  ring

/-- For Drude damping and z > 0, the product D(z)·(z + ds) equals the cubic z³ + ds·z² + (w0² + gs·ds)·z + w0²·ds. -/
theorem drude_denominator_times_z_add_cutoff_eq_cubic (z gs ds w0 : ℝ) (hz : 0 < z) (hgs : 0 < gs) (hds : 0 < ds) (hw0 : 0 < w0) :
    (z ^ 2 + z * gs * ds / (z + ds) + w0 ^ 2) * (z + ds) = z ^ 3 + ds * z ^ 2 + (w0 ^ 2 + gs * ds) * z + w0 ^ 2 * ds := by
  field_simp
  ring

end DampedQuantumOscillatorCompletingTheSquare
